import Mathlib

/-!
# Density profile of sticking atoms in a blind cylindrical pore

Nitrogen atoms enter a straight cylindrical alumina pore, open at one end and closed by a flat bottom. They collide only with the walls, which capture them with a small constant probability and re-emit the rest diffusely. The state is steady, the pore keeps its dimensions, the density is treated as linear along each free flight, and the transport law of a long tube is used up to both ends.

ss is the sticking probability, the same on side wall and bottom, dd the pore diameter, ll the pore depth and zz the distance from the mouth. k = √(3·ss)/dd is the reciprocal of the penetration depth, and bb = √(3·ss)/4 is the bottom parameter. The relative density is the atom density at zz divided by that at the mouth; its formula in cosh and sinh is written out in the theorems.
-/

open Real

namespace DensityProfileOfStickingAtomsIn

/-- The formula for the relative density gives 1 at the pore mouth. -/
theorem relative_density_at_mouth_eq_one (ss dd ll : ℝ) (hss : 0 < ss) (hdd : 0 < dd) (hll : 0 < ll) :
    (cosh (√(3 * ss) / dd * (ll - 0)) + √(3 * ss) / 4 * sinh (√(3 * ss) / dd * (ll - 0))) / (cosh (√(3 * ss) / dd * ll) + √(3 * ss) / 4 * sinh (√(3 * ss) / dd * ll)) = 1 := by
  field_simp
  ring

/-- At the pore mouth, the negative derivative of the relative density with respect to the distance zz is k · (sinh(k·ll) + bb · cosh(k·ll)) / (cosh(k·ll) + bb · sinh(k·ll)). -/
theorem neg_deriv_relative_density_at_mouth (ss dd ll bb k : ℝ) (hss : 0 < ss) (hdd : 0 < dd) (hll : 0 < ll)
    (ebb : bb = √(3 * ss) / 4) (ek : k = √(3 * ss) / dd) :
    -deriv (fun zz ↦ (cosh (√(3 * ss) / dd * (ll - zz)) + √(3 * ss) / 4 * sinh (√(3 * ss) / dd * (ll - zz))) / (cosh (√(3 * ss) / dd * ll) + √(3 * ss) / 4 * sinh (√(3 * ss) / dd * ll))) 0 = k * (sinh (k * ll) + bb * cosh (k * ll)) / (cosh (k * ll) + bb * sinh (k * ll)) := by
  subst ek ebb
  have hder : HasDerivAt (fun zz ↦ (cosh (√(3 * ss) / dd * (ll - zz)) + √(3 * ss) / 4 * sinh (√(3 * ss) / dd * (ll - zz))) / (cosh (√(3 * ss) / dd * ll) + √(3 * ss) / 4 * sinh (√(3 * ss) / dd * ll))) _ 0 :=
    ((((hasDerivAt_id' _).const_sub ll).const_mul (√(3 * ss) / dd)).cosh.fun_add ((((hasDerivAt_id' _).const_sub ll).const_mul (√(3 * ss) / dd)).sinh.const_mul (√(3 * ss) / 4))).div_const (cosh (√(3 * ss) / dd * ll) + √(3 * ss) / 4 * sinh (√(3 * ss) / dd * ll))
  rw [hder.deriv]
  ring

end DensityProfileOfStickingAtomsIn
